import Mathlib

/-!
# Acoustic tensor of isotropic and cubic crystals: algebraic identities for strong ellipticity

A homogeneous, stress-free elastic solid undergoes small displacements. Its acoustic tensor Q(n) is strongly elliptic if a·Q(n)a > 0 for every unit vector n and every real a ≠ 0.

In the isotropic case, ms is the shear modulus μ and v is Poisson's ratio ν. The first Lamé constant is λ = 2μν/(1 − 2ν).

In the cubic case, referred to the cube axes, ca, cb and cg are the elastic constants C₁₁, C₁₂ and C₄₄, and pp is C₁₂ + 2C₄₄. The products dᵢ = aᵢnᵢ of the components of a and n appear as d1, d2 and d3; where the third product is negative, g3 is −d₃. The quadratic form f(d) = C₁₁ Σ dᵢ² + 2C₁₂ Σ dᵢdⱼ + 4C₄₄ Σ⁺ dᵢdⱼ is a lower bound of a·Qa for C₄₄ > 0. Its sums of products run over pairs i < j, Σ⁺ only over those with dᵢdⱼ > 0.
-/

open Real

namespace AcousticTensorOfIsotropicAndCubic

/-- With λ expressed through μ and ν, the longitudinal eigenvalue λ + 2μ of the isotropic acoustic tensor equals 2μ(1 − ν)/(1 − 2ν). -/
theorem longitudinal_eigenvalue_in_terms_of_poisson_ratio (v ms : ℝ) (hv : 0 < v) (hms : 0 < ms) (hne : 1 - 2 * v ≠ 0) :
    2 * ms * v / (1 - 2 * v) + 2 * ms = 2 * ms * (1 - v) / (1 - 2 * v) := by
  field_simp
  ring

/-- With λ expressed through μ and ν, the sum λ + μ equals μ/(1 − 2ν). -/
theorem lame_constant_sum_in_terms_of_poisson_ratio (v ms : ℝ) (hv : 0 < v) (hms : 0 < ms) (hne : 1 - 2 * v ≠ 0) :
    2 * ms * v / (1 - 2 * v) + ms = ms / (1 - 2 * v) := by
  field_simp
  ring

/-- When d₁, d₂ and d₃ are all positive, f is C₁₁ − p times the sum of their squares plus p times the square of their sum, where p = C₁₂ + 2C₄₄ is positive. -/
theorem cubic_form_for_like_signs_as_sums_of_squares (ca d1 d2 d3 pp : ℝ) (hd1 : 0 < d1) (hd2 : 0 < d2) (hd3 : 0 < d3) (hpp : 0 < pp) :
    ca * (d1 ^ 2 + d2 ^ 2 + d3 ^ 2) + 2 * pp * (d1 * d2 + d1 * d3 + d2 * d3) = (ca - pp) * (d1 ^ 2 + d2 ^ 2 + d3 ^ 2) + pp * (d1 + d2 + d3) ^ 2 := by
  ring

/-- When d₁ and d₂ are positive and d₃ = −g₃ is negative, f equals (C₁₁ − C₁₂)(d₁² + d₂² + g₃²) + C₁₂(d₁ + d₂ − g₃)² + 4C₄₄d₁d₂. -/
theorem cubic_form_for_one_opposite_sign_regrouped (ca cb cg d1 d2 g3 : ℝ) (hd1 : 0 < d1) (hd2 : 0 < d2) (hg3 : 0 < g3) :
    ca * (d1 ^ 2 + d2 ^ 2 + g3 ^ 2) + 2 * (cb + 2 * cg) * d1 * d2 - 2 * cb * (d1 + d2) * g3 = (ca - cb) * (d1 ^ 2 + d2 ^ 2 + g3 ^ 2) + cb * (d1 + d2 - g3) ^ 2 + 4 * cg * d1 * d2 := by
  ring

/-- The part of f that contains only d₁ and d₂, both positive, equals C₁₁(d₁ − d₂)² + 2(C₁₁ + p)d₁d₂, where p = C₁₂ + 2C₄₄ is positive. -/
theorem two_component_part_of_cubic_form_regrouped (ca d1 d2 pp : ℝ) (hd1 : 0 < d1) (hd2 : 0 < d2) (hpp : 0 < pp) :
    ca * (d1 ^ 2 + d2 ^ 2) + 2 * pp * d1 * d2 = ca * (d1 - d2) ^ 2 + 2 * (ca + pp) * d1 * d2 := by
  ring

end AcousticTensorOfIsotropicAndCubic
